import Mathlib

/-!
# A valence level of H₂ coupled to two Rydberg series: level spacing, line shape and branching fraction

In a clamped-nuclei model of H₂, the doubly excited valence state (2pσᵤ)² couples with constant strengths to two mutually uncoupled Rydberg series, s and d, and their continua. The series' quantum defects and the shifted valence position Eᵣ are constant. Energies are measured from the ionisation threshold.

In the Rydberg energy theorem, x is the effective quantum number n* and g the Rydberg energy Ry.

In the quantum defect theorem, x is the energy E, y is Eᵣ, and g is the full width Γ. The expression 1/2 + arctan(2(x − y)/g)/π is the quantum defect the valence state adds to a single series, here taken with the total width.

In the branching theorems, x and y are the partial widths Γ_s and Γ_d, and y/(x + y) is the fraction of autoionisation electrons entering the d continuum.
-/

open Real

namespace AValenceLevelOfHCoupled

/-- For positive n* and Ry, the derivative of the Rydberg level energy −Ry/n*² with respect to the effective quantum number n* is 2Ry/n*³. -/
theorem rydberg_energy_deriv_effective_quantum_number (x g : ℝ) (hx : 0 < x) (hg : 0 < g) :
    deriv (fun x ↦ (-g) / x ^ 2) x = 2 * g / x ^ 3 := by
  have hder : HasDerivAt (fun x ↦ (-g) / x ^ 2) _ x :=
    (hasDerivAt_const _ (-g)).fun_div ((hasDerivAt_id' _).fun_pow 2) (by positivity)
  rw [hder.deriv]
  field_simp
  ring

/-- For E and Eᵣ above threshold and positive width Γ, the derivative of the added quantum defect 1/2 + arctan(2(E − Eᵣ)/Γ)/π with respect to E is the Lorentzian (Γ/(2π))/((E − Eᵣ)² + Γ²/4). -/
theorem added_quantum_defect_deriv_eq_lorentzian (x y g : ℝ) (hx : 0 < x) (hy : 0 < y) (hg : 0 < g) (hne : (x - y) ^ 2 + g ^ 2 / 4 ≠ 0) :
    deriv (fun x ↦ 1 / 2 + arctan (2 * (x - y) / g) / π) x = g / (2 * π) / ((x - y) ^ 2 + g ^ 2 / 4) := by
  have hder : HasDerivAt (fun x ↦ 1 / 2 + arctan (2 * (x - y) / g) / π) _ x :=
    (((((hasDerivAt_id' _).sub_const y).const_mul 2).div_const g).arctan.div_const π).const_add (1 / 2)
  rw [hder.deriv]
  field_simp
  ring

/-- For positive partial widths, the derivative of the branching fraction Γ_d/(Γ_s + Γ_d) with respect to Γ_s, at fixed Γ_d, is −Γ_d/(Γ_s + Γ_d)². -/
theorem d_branching_fraction_deriv_s_width (x y : ℝ) (hx : 0 < x) (hy : 0 < y) :
    deriv (fun x ↦ y / (x + y)) x = (-y) / (x + y) ^ 2 := by
  have hder : HasDerivAt (fun x ↦ y / (x + y)) _ x :=
    (hasDerivAt_const _ y).fun_div ((hasDerivAt_id' _).add_const y) (by positivity)
  rw [hder.deriv]
  ring

/-- For positive partial widths, the derivative of the branching fraction Γ_d/(Γ_s + Γ_d) with respect to Γ_d, at fixed Γ_s, is Γ_s/(Γ_s + Γ_d)². -/
theorem d_branching_fraction_deriv_d_width (x y : ℝ) (hx : 0 < x) (hy : 0 < y) :
    deriv (fun y ↦ y / (x + y)) y = x / (x + y) ^ 2 := by
  have hder : HasDerivAt (fun y ↦ y / (x + y)) _ y :=
    (hasDerivAt_id' _).fun_div ((hasDerivAt_id' _).const_add x) (by positivity)
  rw [hder.deriv]
  ring

end AValenceLevelOfHCoupled
